import Mathlib

/-!
# Radial derivatives of the cosine cutoff and the Behler–Parrinello symmetry function

A Behler–Parrinello potential writes the energy as a sum of atomic energies, each the output of a neural network. Its inputs here are radial symmetry functions: sums over neighbours of a Gaussian times a cutoff function. The forces involve the derivative of each neighbour's term with respect to its distance.

In the theorems, r is the distance between two atoms, Rq the cutoff radius, Rs the centre of the Gaussian and eta its width parameter; all four are positive. The Gaussian is hS = exp(−eta·(r − Rs)²). The expression fS = (1 + cos(πr/Rq))/2 is the cutoff function for r ≤ Rq; beyond Rq the cutoff function is zero. The theorems differentiate the expressions that apply inside the cutoff. The symbol fS1 = −(π/(2·Rq))·sin(πr/Rq) stands for the derivative of fS with respect to r.
-/

open Real

namespace RadialDerivativesOfTheCosineCutoff

/-- The derivative of the cosine cutoff expression (1 + cos(πr/Rq))/2 with respect to the distance r is fS1 = −(π/(2·Rq))·sin(πr/Rq). -/
theorem cosine_cutoff_radial_derivative (r Rq fS1 : ℝ) (hr : 0 < r) (hRq : 0 < Rq)
    (efS1 : fS1 = (-π) / (2 * Rq) * sin (π * r / Rq)) :
    deriv (fun r ↦ (1 + cos (π * r / Rq)) / 2) r = fS1 := by
  subst efS1
  have hder : HasDerivAt (fun r ↦ (1 + cos (π * r / Rq)) / 2) _ r :=
    ((((hasDerivAt_id' _).const_mul π).div_const Rq).cos.const_add 1).div_const 2
  rw [hder.deriv]
  ring

/-- The product of the Gaussian hS and the cosine cutoff expression fS, which a neighbour inside the cutoff contributes to a radial symmetry function, has the derivative hS·(fS1 − 2·eta·(r − Rs)·fS) with respect to the distance r. -/
theorem gaussian_times_cutoff_radial_derivative (r Rq eta Rs fS fS1 hS : ℝ) (hr : 0 < r) (hRq : 0 < Rq) (heta : 0 < eta) (hRs : 0 < Rs)
    (efS : fS = (1 + cos (π * r / Rq)) / 2) (efS1 : fS1 = (-π) / (2 * Rq) * sin (π * r / Rq))
    (ehS : hS = exp ((-eta) * (r - Rs) ^ 2)) :
    deriv (fun r ↦ exp ((-eta) * (r - Rs) ^ 2) * ((1 + cos (π * r / Rq)) / 2)) r = hS * (fS1 - 2 * eta * (r - Rs) * fS) := by
  subst ehS efS1 efS
  have hder : HasDerivAt (fun r ↦ exp ((-eta) * (r - Rs) ^ 2) * ((1 + cos (π * r / Rq)) / 2)) _ r :=
    ((((hasDerivAt_id' _).sub_const Rs).fun_pow 2).const_mul (-eta)).exp.fun_mul (((((hasDerivAt_id' _).const_mul π).div_const Rq).cos.const_add 1).div_const 2)
  rw [hder.deriv]
  ring

end RadialDerivativesOfTheCosineCutoff
